import Mathlib

/-!
# Sensitivity of the frost or dew point limit for reducing a metal oxide with hydrogen

A pure metal oxide is reduced by hydrogen, (1/y) MₓOᵧ + H₂ → (x/y) M + H₂O, in an ideal gas at temperature TS and total pressure pS. The hydrogen mole fraction of the dry gas is fS, and RS is the gas constant. The standard reaction enthalpy HS and entropy SS, per mole of H₂, are temperature-independent and give the equilibrium constant KS = exp(SS/RS − HS/(RS·TS)). Reduction requires a water pressure below p* = pS·fS·KS/(1 + fS·KS).

Water has triple point temperature TtS, triple point pressure ptS and constant molar latent heat LS. By the integrated Clapeyron equation, p* is the saturation pressure at Tstar = TtS/(1 + (RS·TtS/LS)·ln(ptS/p*)). This is the frost point limit if LS refers to sublimation, the dew point limit if to vaporisation. The theorems differentiate this formula, assuming positive parameters and a nonzero denominator.
-/

open Real

namespace SensitivityOfTheFrostOrDew

/-- At fixed total pressure and hydrogen fraction, the derivative of the frost or dew point limit Tstar with respect to the reaction temperature TS is (HS/LS)·(Tstar/TS)²/(1 + fS·KS). -/
theorem dew_point_limit_deriv_temperature (RS TS pS fS LS HS SS TtS ptS KS Tstar : ℝ) (hRS : 0 < RS) (hTS : 0 < TS) (hpS : 0 < pS)
    (hfS : 0 < fS) (hLS : 0 < LS) (hHS : 0 < HS) (hSS : 0 < SS) (hTtS : 0 < TtS)
    (hptS : 0 < ptS)
    (hne : 1 + RS * TtS / LS * log (ptS * (1 + fS * KS) / (pS * fS * KS)) ≠ 0)
    (hne1 : 1 + RS * TtS / LS * log (ptS * (1 + fS * exp (SS / RS - HS / (RS * TS))) / (pS * fS * exp (SS / RS - HS / (RS * TS)))) ≠ 0)
    (eKS : KS = exp (SS / RS - HS / (RS * TS)))
    (eTstar : Tstar = TtS / (1 + RS * TtS / LS * log (ptS * (1 + fS * KS) / (pS * fS * KS)))) :
    deriv (fun TS ↦ TtS / (1 + RS * TtS / LS * log (ptS * (1 + fS * exp (SS / RS - HS / (RS * TS))) / (pS * fS * exp (SS / RS - HS / (RS * TS)))))) TS = HS / LS * (Tstar / TS) ^ 2 / (1 + fS * KS) := by
  subst eTstar eKS
  have hder : HasDerivAt (fun TS ↦ TtS / (1 + RS * TtS / LS * log (ptS * (1 + fS * exp (SS / RS - HS / (RS * TS))) / (pS * fS * exp (SS / RS - HS / (RS * TS)))))) _ TS :=
    (hasDerivAt_const _ TtS).fun_div ((((((((((hasDerivAt_const _ HS).fun_div ((hasDerivAt_id' _).const_mul RS) (by positivity)).const_sub (SS / RS)).exp.const_mul fS).const_add 1).const_mul ptS).fun_div ((((hasDerivAt_const _ HS).fun_div ((hasDerivAt_id' _).const_mul RS) (by positivity)).const_sub (SS / RS)).exp.const_mul (pS * fS)) (by positivity)).log (by positivity)).const_mul (RS * TtS / LS)).const_add 1) hne1
  rw [hder.deriv]
  field_simp
  ring

/-- At fixed temperature and total pressure, the slope of the frost or dew point limit with respect to the logarithm of the hydrogen fraction, fS·∂Tstar/∂fS, equals RS·Tstar²/(LS·(1 + fS·KS)). -/
theorem dew_point_limit_deriv_log_hydrogen_fraction (RS TS pS fS LS HS SS TtS ptS KS Tstar : ℝ) (hRS : 0 < RS) (hTS : 0 < TS) (hpS : 0 < pS)
    (hfS : 0 < fS) (hLS : 0 < LS) (hHS : 0 < HS) (hSS : 0 < SS) (hTtS : 0 < TtS)
    (hptS : 0 < ptS)
    (hne : 1 + RS * TtS / LS * log (ptS * (1 + fS * KS) / (pS * fS * KS)) ≠ 0)
    (hne1 : 1 + RS * TtS / LS * log (ptS * (1 + fS * exp (SS / RS - HS / (RS * TS))) / (pS * fS * exp (SS / RS - HS / (RS * TS)))) ≠ 0)
    (eKS : KS = exp (SS / RS - HS / (RS * TS)))
    (eTstar : Tstar = TtS / (1 + RS * TtS / LS * log (ptS * (1 + fS * KS) / (pS * fS * KS)))) :
    fS * deriv (fun fS ↦ TtS / (1 + RS * TtS / LS * log (ptS * (1 + fS * exp (SS / RS - HS / (RS * TS))) / (pS * fS * exp (SS / RS - HS / (RS * TS)))))) fS = RS * Tstar ^ 2 / (LS * (1 + fS * KS)) := by
  subst eTstar eKS
  have hder : HasDerivAt (fun fS ↦ TtS / (1 + RS * TtS / LS * log (ptS * (1 + fS * exp (SS / RS - HS / (RS * TS))) / (pS * fS * exp (SS / RS - HS / (RS * TS)))))) _ fS :=
    (hasDerivAt_const _ TtS).fun_div ((((((((hasDerivAt_id' _).mul_const (exp (SS / RS - HS / (RS * TS)))).const_add 1).const_mul ptS).fun_div (((hasDerivAt_id' _).const_mul pS).mul_const (exp (SS / RS - HS / (RS * TS)))) (by positivity)).log (by positivity)).const_mul (RS * TtS / LS)).const_add 1) hne1
  rw [hder.deriv]
  field_simp
  ring

/-- At fixed temperature and hydrogen fraction, the slope of the frost or dew point limit with respect to the logarithm of the total pressure, pS·∂Tstar/∂pS, equals RS·Tstar²/LS. -/
theorem dew_point_limit_deriv_log_pressure (RS TS pS fS LS HS SS TtS ptS KS Tstar : ℝ) (hRS : 0 < RS) (hTS : 0 < TS) (hpS : 0 < pS)
    (hfS : 0 < fS) (hLS : 0 < LS) (hHS : 0 < HS) (hSS : 0 < SS) (hTtS : 0 < TtS)
    (hptS : 0 < ptS)
    (hne : 1 + RS * TtS / LS * log (ptS * (1 + fS * KS) / (pS * fS * KS)) ≠ 0)
    (hne1 : 1 + RS * TtS / LS * log (ptS * (1 + fS * exp (SS / RS - HS / (RS * TS))) / (pS * fS * exp (SS / RS - HS / (RS * TS)))) ≠ 0)
    (eKS : KS = exp (SS / RS - HS / (RS * TS)))
    (eTstar : Tstar = TtS / (1 + RS * TtS / LS * log (ptS * (1 + fS * KS) / (pS * fS * KS)))) :
    pS * deriv (fun pS ↦ TtS / (1 + RS * TtS / LS * log (ptS * (1 + fS * exp (SS / RS - HS / (RS * TS))) / (pS * fS * exp (SS / RS - HS / (RS * TS)))))) pS = RS * Tstar ^ 2 / LS := by
  subst eTstar eKS
  have hder : HasDerivAt (fun pS ↦ TtS / (1 + RS * TtS / LS * log (ptS * (1 + fS * exp (SS / RS - HS / (RS * TS))) / (pS * fS * exp (SS / RS - HS / (RS * TS)))))) _ pS :=
    (hasDerivAt_const _ TtS).fun_div (((((hasDerivAt_const _ (ptS * (1 + fS * exp (SS / RS - HS / (RS * TS))))).fun_div (((hasDerivAt_id' _).mul_const fS).mul_const (exp (SS / RS - HS / (RS * TS)))) (by positivity)).log (by positivity)).const_mul (RS * TtS / LS)).const_add 1) hne1
  rw [hder.deriv]
  field_simp
  ring

end SensitivityOfTheFrostOrDew
